import Mathlib

/-!
# Spin-orbit energy curves of a ²P halogen atom collinear with H₂

A ²P halogen atom approaches H₂ collinearly, and its spin-orbit coupling is assumed to keep its atomic form. Energies are measured from the spin-free energy of separated reactants. The atomic splitting is d > 0, with J=3/2 at −d/3 and J=1/2 at 2d/3. At a given geometry, vs is the spin-free Σ energy and vs+g the spin-free Π energy, with gap g > 0.

The Hamiltonian splits into blocks labelled by Ω, the projection of the total electronic angular momentum on the axis. The |Ω|=3/2 energy is E32 = vs+g−d/3. Each |Ω|=1/2 block has diagonal elements vs and vs+g+d/3 and off-diagonal element −(√2)d/3. Its lower and upper eigenvalues are Em = vs+(g+d/3)/2−Wg/2 and Ep = vs+(g+d/3)/2+Wg/2, with separation Wg = √(g²+2gd/3+d²). The shift dl is defined as (g+d−Wg)/2. The theorems take these expressions as hypotheses.
-/

open Real

namespace SpinOrbitEnergyCurvesOfA

/-- The squared separation Wg² of the two |Ω|=1/2 energies equals (g + d/3)² + 8d²/9, the squared difference of the block's diagonal elements plus four times the square of its off-diagonal element. -/
theorem omega_half_separation_squared (d g Wg : ℝ) (hd : 0 < d) (hg : 0 < g) (eWg : Wg = √(g ^ 2 + 2 * g * d / 3 + d ^ 2)) :
    Wg ^ 2 = (g + d / 3) ^ 2 + 8 * d ^ 2 / 9 := by
  subst eWg
  rw [Real.sq_sqrt (by positivity)]
  ring

/-- The lower |Ω|=1/2 energy Em equals the atomic J=3/2 level −d/3 plus the spin-free Σ energy vs plus the shift dl. -/
theorem lower_curve_eq_ground_level_plus_sigma_plus_shift (d g vs Wg Em dl : ℝ) (hd : 0 < d) (hg : 0 < g)
    (eWg : Wg = √(g ^ 2 + 2 * g * d / 3 + d ^ 2)) (eEm : Em = vs + (g + d / 3) / 2 - Wg / 2)
    (edl : dl = (g + d - Wg) / 2) :
    Em = (-d) / 3 + vs + dl := by
  subst edl eEm eWg
  ring

/-- The upper |Ω|=1/2 energy Ep equals the atomic J=1/2 level 2d/3 plus the spin-free Π energy vs + g minus the shift dl. -/
theorem upper_curve_eq_excited_level_plus_pi_minus_shift (d g vs Wg Ep dl : ℝ) (hd : 0 < d) (hg : 0 < g)
    (eWg : Wg = √(g ^ 2 + 2 * g * d / 3 + d ^ 2)) (eEp : Ep = vs + (g + d / 3) / 2 + Wg / 2)
    (edl : dl = (g + d - Wg) / 2) :
    Ep = 2 * d / 3 + vs + g - dl := by
  subst edl eEp eWg
  ring

/-- The |Ω|=3/2 energy minus the lower |Ω|=1/2 energy equals the spin-free Π–Σ gap g minus the shift dl. -/
theorem omega_three_halves_minus_lower_eq_gap_minus_shift (d g vs E32 Wg Em dl : ℝ) (hd : 0 < d) (hg : 0 < g) (eE32 : E32 = vs + g - d / 3)
    (eWg : Wg = √(g ^ 2 + 2 * g * d / 3 + d ^ 2)) (eEm : Em = vs + (g + d / 3) / 2 - Wg / 2)
    (edl : dl = (g + d - Wg) / 2) :
    E32 - Em = g - dl := by
  subst edl eEm eWg eE32
  ring

/-- The upper |Ω|=1/2 energy minus the |Ω|=3/2 energy equals the atomic spin-orbit splitting d minus the shift dl. -/
theorem upper_minus_omega_three_halves_eq_splitting_minus_shift (d g vs E32 Wg Ep dl : ℝ) (hd : 0 < d) (hg : 0 < g) (eE32 : E32 = vs + g - d / 3)
    (eWg : Wg = √(g ^ 2 + 2 * g * d / 3 + d ^ 2)) (eEp : Ep = vs + (g + d / 3) / 2 + Wg / 2)
    (edl : dl = (g + d - Wg) / 2) :
    Ep - E32 = d - dl := by
  subst edl eEp eWg eE32
  ring

end SpinOrbitEnergyCurvesOfA
